import Mathlib

/-!
# Drain current spread of a p-channel transistor with parallel sheets

In a p-channel transistor, nn nominally equal sheets conduct in parallel. Each sheet's relative current error has mean zero and standard deviation sv; every pair has correlation coefficient r, here positive. The total current's relative variance is then sv²[1 + (nn − 1)r]/nn. Its part r·sv² is called the floor; the floor's share of the two-sheet variance is f = 2r/(1 + r).

Each sheet, of thickness tt, is modelled as an infinite well for holes of effective mass m*, with confinement energy E. Its current Kp·U is linear in the overdrive U = Vg − Aw/tt². Here Aw = π²ħ²/(2m*q), with q the elementary charge, so Aw/tt² = E/q. Vg is the source-gate voltage minus the threshold magnitude without confinement, and Kp is the current prefactor. Aw, Vg and Kp are independent of thickness.
-/

open Real

namespace DrainCurrentSpreadOfAP

/-- The relative variance sv²[1 + (nn − 1)r]/nn of the total current is the sum of the floor r·sv² and the averaging part (1 − r)sv²/nn. -/
theorem variance_eq_floor_plus_averaging_part (sv nn r : ℝ) (hsv : 0 < sv) (hnn : 0 < nn) (hr : 0 < r) :
    sv ^ 2 * (1 + (nn - 1) * r) / nn = r * sv ^ 2 + (1 - r) * sv ^ 2 / nn := by
  field_simp
  ring

/-- At nonzero overdrive U, the derivative of the sheet current with respect to the thickness tt, divided by the current, equals 2(Aw/tt²)/(U·tt), that is, 2E/(qU·tt). -/
theorem relative_current_sensitivity_to_thickness (Aw tt Vg Kp : ℝ) (hAw : 0 < Aw) (htt : 0 < tt) (hVg : 0 < Vg) (hKp : 0 < Kp)
    (hne : Kp * (Vg - Aw / tt ^ 2) ≠ 0) (hne1 : (Vg - Aw / tt ^ 2) * tt ≠ 0) :
    deriv (fun tt ↦ Kp * (Vg - Aw / tt ^ 2)) tt / (Kp * (Vg - Aw / tt ^ 2)) = 2 * (Aw / tt ^ 2) / ((Vg - Aw / tt ^ 2) * tt) := by
  have hder : HasDerivAt (fun tt ↦ Kp * (Vg - Aw / tt ^ 2)) _ tt :=
    (((hasDerivAt_const _ Aw).fun_div ((hasDerivAt_id' _).fun_pow 2) (by positivity)).const_sub Vg).const_mul Kp
  rw [hder.deriv]
  field_simp
  ring

/-- With the floor share f = 2r/(1 + r), the expression (1 + f)/2 for the ratio of four-sheet to two-sheet variance equals (1 + 3r)/(2(1 + r)). -/
theorem four_sheet_variance_ratio_in_terms_of_correlation (r : ℝ) (hr : 0 < r) :
    (1 + 2 * r / (1 + r)) / 2 = (1 + 3 * r) / (2 * (1 + r)) := by
  field_simp
  ring

/-- The expression (1 + 2r)/(1 + r), the ratio of new to old two-sheet variance when the correlation is doubled at fixed single-sheet variance, equals 1 + f/2, where f = 2r/(1 + r) is the original floor share. -/
theorem doubled_correlation_variance_ratio_in_terms_of_floor_share (r : ℝ) (hr : 0 < r) :
    (1 + 2 * r) / (1 + r) = 1 + 2 * r / (1 + r) / 2 := by
  field_simp
  ring

end DrainCurrentSpreadOfAP
